import Mathlib

/-!
# Good-die output and yield when queued dies collect particles

A station processes lots of dies at utilisation u, between 0 and 1. Killing particles land on a die independently and at constant flux, only while it waits, and the first one kills it. The constant k is the die area times the flux of killing particles times the process time per lot. Two waits with the same mean, u/(1 − u) process times, are considered. If the wait is common to all lots, the yield is exp(−k·u/(1 − u)), and log u − k·u/(1 − u) is the logarithm of the output of good dies per unit time, up to a constant independent of u. If the wait is random, it is zero with probability 1 − u and otherwise exponentially distributed with a mean of 1/(1 − u) process times; the yield is then averaged over both cases.
-/

open Real

namespace GoodDieOutputAndYieldWhen

/-- For a common wait, the derivative of the logarithm of the good-die output with respect to the utilisation u is (u² − (2 + k)u + 1)/(u(1 − u)²). -/
theorem deriv_log_good_output_common_wait (k u : ℝ) (hk : 0 < k) (hu : 0 < u) (hne : 1 - u ≠ 0) (hne1 : u * (1 - u) ^ 2 ≠ 0) :
    deriv (fun u ↦ log u - k * u / (1 - u)) u = (u ^ 2 - (2 + k) * u + 1) / (u * (1 - u) ^ 2) := by
  have hder : HasDerivAt (fun u ↦ log u - k * u / (1 - u)) _ u :=
    ((hasDerivAt_id' _).log (by positivity)).fun_sub (((hasDerivAt_id' _).const_mul k).fun_div ((hasDerivAt_id' _).const_sub 1) hne)
  rw [hder.deriv]
  field_simp
  ring

/-- For the random wait, the contributions to the yield from dies that do not wait and from dies that do add up to (1 + k)(1 − u)/(1 − u + k). -/
theorem random_wait_yield_eq_single_fraction (k u : ℝ) (hk : 0 < k) (hu : 0 < u) (hne : 1 - u + k ≠ 0) :
    1 - u + u * (1 - u) / (1 - u + k) = (1 + k) * (1 - u) / (1 - u + k) := by
  field_simp
  ring

end GoodDieOutputAndYieldWhen
